import Mathlib

/-!
# Equilibrium conversion in 2 COF₂ ⇌ CO₂ + CF₄, with CO₂ added or withdrawn

Carbonyl fluoride disproportionates, 2 COF₂ ⇌ CO₂ + CF₄, in an ideal gas mixture at uniform temperature, with no other reaction. Here x is the fraction of COF₂ converted, k > 0 is the equilibrium constant, and log is the natural logarithm. Starting without products, each initial mole of COF₂ gives 1 − x moles of COF₂ and x/2 moles of each product. The reaction quotient is then Q = x²/(4(1 − x)²), and equilibrium means Q = k.

If r moles of CO₂ are added per initial mole of COF₂, the equilibrium condition becomes x(x + 2r) = 4(1 − x)²k. If instead a selective trap holds a fraction w of all the CO₂ formed, it becomes (1 − w)x² = 4(1 − x)²k, giving the conversion 2√k/(√(1 − w) + 2√k). These expressions are taken as premises.
-/

open Real

namespace EquilibriumConversionInCofCoCf

/-- At the conversion x = 2√k/(1 + 2√k), the reaction quotient (x/2)²/(1 − x)² equals the equilibrium constant k. -/
theorem conversion_satisfies_equilibrium_condition (k : ℝ) (hk : 0 < k) (hne : (1 - 2 * √k / (1 + 2 * √k)) ^ 2 ≠ 0) :
    (2 * √k / (1 + 2 * √k) / 2) ^ 2 / (1 - 2 * √k / (1 + 2 * √k)) ^ 2 = k := by
  field_simp
  rw [Real.sq_sqrt (by positivity)]
  ring

/-- For x > 0 and x ≠ 1, the derivative of ln Q with respect to the conversion x is 2/(x(1 − x)). -/
theorem deriv_log_reaction_quotient_wrt_conversion (x : ℝ) (hx : 0 < x) (hne : 4 * (1 - x) ^ 2 ≠ 0) (hne1 : x * (1 - x) ≠ 0) :
    deriv (fun x ↦ log (x ^ 2 / (4 * (1 - x) ^ 2))) x = 2 / (x * (1 - x)) := by
  have hder : HasDerivAt (fun x ↦ log (x ^ 2 / (4 * (1 - x) ^ 2))) _ x :=
    (((hasDerivAt_id' _).fun_pow 2).fun_div ((((hasDerivAt_id' _).const_sub 1).fun_pow 2).const_mul 4) hne).log (by positivity)
  rw [hder.deriv]
  grind

/-- With CO₂ added, a quarter of the difference 4(1 − x)²k − x(x + 2r) between the two sides of the equilibrium condition equals the quadratic (k − 1/4)x² − 2(k + r/4)x + k. -/
theorem added_co2_condition_expands_to_quadratic (x k r : ℝ) (hx : 0 < x) (hk : 0 < k) (hr : 0 < r) :
    (4 * (1 - x) ^ 2 * k - x * (x + 2 * r)) / 4 = (k - 1 / 4) * x ^ 2 - 2 * (k + r / 4) * x + k := by
  ring

/-- At w = 0, the derivative of the conversion 2√k/(√(1 − w) + 2√k) with respect to the trapped CO₂ fraction w is x(1 − x)/2, where x = 2√k/(1 + 2√k) is the conversion without the trap. -/
theorem deriv_conversion_wrt_trapped_co2_fraction_at_zero (k : ℝ) (hk : 0 < k) (hne : √(1 - 0) + 2 * √k ≠ 0) :
    deriv (fun w ↦ 2 * √k / (√(1 - w) + 2 * √k)) 0 = 2 * √k / (1 + 2 * √k) * (1 - 2 * √k / (1 + 2 * √k)) / 2 := by
  have hder : HasDerivAt (fun w ↦ 2 * √k / (√(1 - w) + 2 * √k)) _ 0 :=
    (hasDerivAt_const _ (2 * √k)).fun_div ((((hasDerivAt_id' _).const_sub 1).sqrt (by positivity)).add_const (2 * √k)) (by positivity)
  rw [hder.deriv]
  field_simp
  ring

end EquilibriumConversionInCofCoCf
